import Mathlib

/-!
# Tail corrections for a truncated Lennard-Jones potential

In a homogeneous fluid, pair potentials are cut at the distance rc. Beyond rc, pair correlations are neglected and the pair energy is replaced by its mean, the tail energy.

The Lennard-Jones potential is u(r) = 4·ep·((sig/r)¹² − (sig/r)⁶), with pair distance r, well depth ep and sig the distance where u = 0. Its tail coefficients are Apair = 2π∫r²u dr for the energy and Bpair = −(2π/3)∫r³(du/dr) dr for the virial pressure, both integrated from rc to ∞ and used in integrated form.

A mixture has N1 and N2 particles of species 1 and 2 in the volume Vol. Its coefficients a11, a12 and a22 are defined like Apair, each with the potential of its own pair of species, and are assumed positive. Ut is the mixture's tail energy, (N1²·a11 + 2·N1·N2·a12 + N2²·a22)/Vol.
-/

open Real

namespace TailCorrectionsForATruncatedLennard

/-- For the Lennard-Jones potential u(r), the product r³ du/dr equals 4·ep·(−12·sig¹²/r¹⁰ + 6·sig⁶/r⁴). -/
theorem r_cubed_mul_deriv_lennard_jones (r sig ep : ℝ) (hr : 0 < r) (hsig : 0 < sig) (hep : 0 < ep) :
    r ^ 3 * deriv (fun r ↦ 4 * ep * ((sig / r) ^ 12 - (sig / r) ^ 6)) r = 4 * ep * ((-12) * sig ^ 12 * (1 / r ^ 10) + 6 * sig ^ 6 * (1 / r ^ 4)) := by
  have hder : HasDerivAt (fun r ↦ 4 * ep * ((sig / r) ^ 12 - (sig / r) ^ 6)) _ r :=
    ((((hasDerivAt_const _ sig).fun_div (hasDerivAt_id' _) (by positivity)).fun_pow 12).fun_sub (((hasDerivAt_const _ sig).fun_div (hasDerivAt_id' _) (by positivity)).fun_pow 6)).const_mul (4 * ep)
  rw [hder.deriv]
  grind

/-- The derivative of the mixture's tail energy with respect to N1, at fixed N2, volume and pair coefficients, is 2(N1·a11 + N2·a12)/Vol. -/
theorem deriv_tail_energy_particle_number (N1 N2 Vol a11 a12 a22 : ℝ) (hN1 : 0 < N1) (hN2 : 0 < N2) (hVol : 0 < Vol)
    (ha11 : 0 < a11) (ha12 : 0 < a12) (ha22 : 0 < a22) :
    deriv (fun N1 ↦ (N1 ^ 2 * a11 + 2 * N1 * N2 * a12 + N2 ^ 2 * a22) / Vol) N1 = 2 * (N1 * a11 + N2 * a12) / Vol := by
  have hder : HasDerivAt (fun N1 ↦ (N1 ^ 2 * a11 + 2 * N1 * N2 * a12 + N2 ^ 2 * a22) / Vol) _ N1 :=
    (((((hasDerivAt_id' _).fun_pow 2).mul_const a11).fun_add ((((hasDerivAt_id' _).const_mul 2).mul_const N2).mul_const a12)).add_const (N2 ^ 2 * a22)).div_const Vol
  rw [hder.deriv]
  ring

/-- Adding one particle of species 1 at fixed volume and pair coefficients changes the tail energy by 2(N1·a11 + N2·a12)/Vol + a11/Vol. -/
theorem tail_energy_change_on_insertion (N1 N2 Vol a11 a12 a22 Ut : ℝ) (hN1 : 0 < N1) (hN2 : 0 < N2) (hVol : 0 < Vol)
    (ha11 : 0 < a11) (ha12 : 0 < a12) (ha22 : 0 < a22)
    (eUt : Ut = (N1 ^ 2 * a11 + 2 * N1 * N2 * a12 + N2 ^ 2 * a22) / Vol) :
    ((N1 + 1) ^ 2 * a11 + 2 * (N1 + 1) * N2 * a12 + N2 ^ 2 * a22) / Vol - Ut = 2 * (N1 * a11 + N2 * a12) / Vol + a11 / Vol := by
  subst eUt
  ring

/-- For the Lennard-Jones potential, the pressure coefficient Bpair equals the energy coefficient Apair plus the surface term (2π/3)·rc³·u(rc). -/
theorem pressure_coefficient_eq_energy_coefficient_add_surface_term (rc sig ep Apair Bpair : ℝ) (hrc : 0 < rc) (hsig : 0 < sig) (hep : 0 < ep)
    (eApair : Apair = 8 * π / 3 * ep * sig ^ 3 * ((sig / rc) ^ 9 / 3 - (sig / rc) ^ 3))
    (eBpair : Bpair = 16 * π / 3 * ep * sig ^ 3 * (2 * (sig / rc) ^ 9 / 3 - (sig / rc) ^ 3)) :
    Bpair = Apair + 2 * π / 3 * rc ^ 3 * (4 * ep * ((sig / rc) ^ 12 - (sig / rc) ^ 6)) := by
  subst eBpair eApair
  field_simp
  ring

/-- At fixed particle numbers and pair coefficients, the negative derivative of the tail energy with respect to volume is the tail energy per volume, Ut/Vol. -/
theorem neg_deriv_tail_energy_volume (N1 N2 Vol a11 a12 a22 Ut : ℝ) (hN1 : 0 < N1) (hN2 : 0 < N2) (hVol : 0 < Vol)
    (ha11 : 0 < a11) (ha12 : 0 < a12) (ha22 : 0 < a22)
    (eUt : Ut = (N1 ^ 2 * a11 + 2 * N1 * N2 * a12 + N2 ^ 2 * a22) / Vol) :
    -deriv (fun Vol ↦ (N1 ^ 2 * a11 + 2 * N1 * N2 * a12 + N2 ^ 2 * a22) / Vol) Vol = Ut / Vol := by
  subst eUt
  have hder : HasDerivAt (fun Vol ↦ (N1 ^ 2 * a11 + 2 * N1 * N2 * a12 + N2 ^ 2 * a22) / Vol) _ Vol :=
    (hasDerivAt_const _ (N1 ^ 2 * a11 + 2 * N1 * N2 * a12 + N2 ^ 2 * a22)).fun_div (hasDerivAt_id' _) (by positivity)
  rw [hder.deriv]
  ring

/-- The derivative of the Lennard-Jones energy coefficient Apair with respect to the cutoff distance rc is −2π·rc²·u(rc). -/
theorem deriv_energy_coefficient_cutoff (rc sig ep : ℝ) (hrc : 0 < rc) (hsig : 0 < sig) (hep : 0 < ep) :
    deriv (fun rc ↦ 8 * π / 3 * ep * sig ^ 3 * ((sig / rc) ^ 9 / 3 - (sig / rc) ^ 3)) rc = (-2) * π * rc ^ 2 * (4 * ep * ((sig / rc) ^ 12 - (sig / rc) ^ 6)) := by
  have hder : HasDerivAt (fun rc ↦ 8 * π / 3 * ep * sig ^ 3 * ((sig / rc) ^ 9 / 3 - (sig / rc) ^ 3)) _ rc :=
    (((((hasDerivAt_const _ sig).fun_div (hasDerivAt_id' _) (by positivity)).fun_pow 9).div_const 3).fun_sub (((hasDerivAt_const _ sig).fun_div (hasDerivAt_id' _) (by positivity)).fun_pow 3)).const_mul (8 * π / 3 * ep * sig ^ 3)
  rw [hder.deriv]
  grind

end TailCorrectionsForATruncatedLennard
